import Mathlib

/-!
# Susceptibility, coupling and extinction length of a perfect crystal in Bragg reflection

A thick, perfect, non-absorbing, weakly scattering crystal reflects a σ-polarised X-ray plane wave in a single symmetric Bragg reflection. Electrons of density n1 give it the susceptibility χ = −q1²·n1/(ep1·m1·ω²). Here q1 is the elementary charge, m1 the electron mass, ep1 the vacuum permittivity, c1 the speed of light, k1 the vacuum wavenumber and ω = c1·k1 the angular frequency.

Further, r1 is the classical electron radius q1²/(4π·ep1·m1·c1²), d1 the lattice spacing including the reflection order, V1 the unit-cell volume and F1 the modulus of the reflection's structure factor. With depth measured in units of d1/π, the incident and reflected waves are coupled by a dimensionless coefficient g. To leading order, |g| is the relative energy width of total reflection, and the extinction length 2·d1/(π·|g|) is the 1/e depth of the field amplitude at the reflection's centre. All variables in the theorems are positive.
-/

open Real

namespace SusceptibilityCouplingAndExtinctionLengthOf

/-- The negative of the susceptibility, −χ = q1²·n1/(ep1·m1·ω²) with ω = c1·k1, equals 4π times the classical electron radius times n1/k1². -/
theorem susceptibility_in_terms_of_classical_electron_radius (n1 m1 q1 ep1 c1 k1 : ℝ) (hn1 : 0 < n1) (hm1 : 0 < m1) (hq1 : 0 < q1) (hep1 : 0 < ep1)
    (hc1 : 0 < c1) (hk1 : 0 < k1) :
    q1 ^ 2 * n1 / (ep1 * m1 * (c1 * k1) ^ 2) = 4 * π * (q1 ^ 2 / (4 * π * ep1 * m1 * c1 ^ 2)) * n1 / k1 ^ 2 := by
  field_simp

/-- The modulus 4π·r1·F1/V1 of the reflection's Fourier coefficient in the wave equation, divided by (π/d1)², equals the dimensionless coupling |g| = 4·r1·d1²·F1/(π·V1). -/
theorem dimensionless_coupling_in_terms_of_structure_factor (r1 d1 F1 V1 : ℝ) (hr1 : 0 < r1) (hd1 : 0 < d1) (hF1 : 0 < F1) (hV1 : 0 < V1) :
    4 * π * r1 * F1 / V1 / (π / d1) ^ 2 = 4 * r1 * d1 ^ 2 * F1 / (π * V1) := by
  field_simp

/-- With |g| = 4·r1·d1²·F1/(π·V1), the extinction length 2·d1/(π·|g|) equals V1/(2·r1·d1·F1). -/
theorem extinction_length_in_terms_of_structure_factor (r1 d1 F1 V1 : ℝ) (hr1 : 0 < r1) (hd1 : 0 < d1) (hF1 : 0 < F1) (hV1 : 0 < V1) :
    2 * d1 / (π * (4 * r1 * d1 ^ 2 * F1 / (π * V1))) = V1 / (2 * r1 * d1 * F1) := by
  field_simp
  ring

end SusceptibilityCouplingAndExtinctionLengthOf
